# Parity rule for multiphoton amplitudes with odd interactions and even propagators

A $k$-photon process is represented here by an ordered list of $k$ pairs $(A_i, G_i)$, where $A_i$ is the interaction with the field in step $i$ and $G_i$ is a propagator. The photon number is then the length of the list, and the transition operator is the product

$$T = A_1 G_1 A_2 G_2 \cdots A_k G_k .$$

The rightmost factor acts first. In perturbation theory a $k$-photon amplitude usually has $k$ interactions with only $k-1$ propagators between them. This fits the list with $G_k = 1$, since the identity commutes with parity.

Let $P$ be the parity operator, and let $u$ and $v$ be eigenstates with $Pu = su$ and $Pv = rv$. If every $A_i$ anticommutes with $P$, every $G_i$ commutes with $P$, and $\langle u, Tv\rangle \neq 0$, then $sr = (-1)^k$. Read the other way, an amplitude whose parities violate this equation vanishes.

## States, parity and the transition operator

The states live in a complex inner product space $E$ of any dimension, which need not be complete. The inner product is conjugate-linear in its first argument, as in Dirac notation.

```lean
import Mathlib

open scoped InnerProductSpace ComplexConjugate

namespace MultiphotonParity

noncomputable section

variable {E : Type*} [NormedAddCommGroup E] [InnerProductSpace ℂ E]
```

Parity is a linear operator with

$$P^2 = 1, \qquad \langle Px, Py\rangle = \langle x, y\rangle \quad \text{for all } x, y .$$

The first condition makes $P$ invertible and the second makes it preserve inner products, so together they say that $P$ is a unitary involution. Spatial inversion of a wavefunction, $\psi(\mathbf r) \mapsto \psi(-\mathbf r)$, is the standard example. The type `Module.End ℂ E` consists of the linear maps from all of $E$ to itself.

```lean
/-- A parity operator: an involution that preserves all inner products. -/
structure IsParity (P : Module.End ℂ E) : Prop where
  sq : P * P = 1
  inner_map : ∀ x y : E, ⟪P x, P y⟫_ℂ = ⟪x, y⟫_ℂ
```

The transition operator is built from the front of the list. The empty list gives the identity, and a list with first pair $(A, G)$ and remainder $L$ gives $A\,G\,T_L$, where $T_L$ is the transition operator of $L$. The interactions and propagators may differ from step to step, as they do when the photons have different polarisations or frequencies.

```lean
/-- The transition operator `A₁ G₁ A₂ G₂ ⋯ Aₖ Gₖ` of a `k`-photon process, given as the list
of its pairs (interaction, propagator). -/
def transition : List (Module.End ℂ E × Module.End ℂ E) → Module.End ℂ E
  | [] => 1
  | q :: L => q.1 * q.2 * transition L
```

The parity conditions on each step are

$$P A_i = -A_i P, \qquad P G_i = G_i P .$$

The first stands for an electric dipole interaction: the dipole operator is linear in the positions, which change sign under inversion. The second says that propagation between interactions conserves parity. `OddSteps P L` requires both conditions of every pair in the list `L`.

```lean
/-- In every step of the process the interaction is odd (anticommutes with `P`) and the
propagator is even (commutes with `P`). -/
def OddSteps (P : Module.End ℂ E) (L : List (Module.End ℂ E × Module.End ℂ E)) : Prop :=
  ∀ q ∈ L, P * q.1 = -(q.1 * P) ∧ P * q.2 = q.2 * P
```

## A parity eigenvalue is a sign

The numbers $s$ and $r$ enter as arbitrary complex eigenvalues. For a nonzero state $u$ with $Pu = su$, applying $P$ twice gives

$$u = P^2 u = s\,Pu = s^2 u, \qquad\text{so}\qquad (s^2 - 1)\,u = 0 .$$

Since $u \neq 0$, it follows that $s^2 = 1$, and hence $s = 1$ or $s = -1$. The proof follows the same route: `h1` is the equation $P(Pu) = u$ rewritten with the eigenvalue, `h2` is $(s^2-1)u = 0$, and the last line removes the nonzero vector.

```lean
/-- The parity of a nonzero parity eigenstate is `1` or `-1`. -/
theorem parity_eigenvalue {P : Module.End ℂ E} (hP : IsParity P) {u : E} {s : ℂ}
    (hu : P u = s • u) (hu0 : u ≠ 0) : s = 1 ∨ s = -1 := by
  have h1 : P (P u) = u := LinearMap.congr_fun hP.sq u
  rw [hu, map_smul, hu, smul_smul] at h1
  have h2 : (s * s - 1) • u = 0 := by rw [sub_smul, one_smul, h1, sub_self]
  exact mul_self_eq_one_iff.mp (sub_eq_zero.mp ((smul_eq_zero.mp h2).resolve_right hu0))
```

## Resolvents of a parity-invariant Hamiltonian are even

The condition on the propagators is met when they are resolvents of a Hamiltonian $H$ that commutes with $P$. Let $R = z - H$, where $z$ is the complex energy at which the propagator is evaluated, and let $G$ be a two-sided inverse of $R$. Then $PR = RP$, and

$$PG = (GR)PG = G(RP)G = G(PR)G = GP(RG) = GP .$$

The two hypotheses `hl` and `hr` state $GR = 1$ and $RG = 1$. The existence of the inverse is therefore assumed, which excludes values of $z$ exactly on resonance. The `calc` block contains the displayed chain line by line. The selection rule itself asks only that each $G_i$ commute with $P$, so it also admits propagators that are not resolvents.

```lean
/-- If the Hamiltonian `H` commutes with `P`, then so does its resolvent
`G = (z - H)⁻¹`. -/
theorem resolvent_even {P H G : Module.End ℂ E} {z : ℂ} (hH : P * H = H * P)
    (hl : G * (z • (1 : Module.End ℂ E) - H) = 1)
    (hr : (z • (1 : Module.End ℂ E) - H) * G = 1) : P * G = G * P := by
  have hR : P * (z • (1 : Module.End ℂ E) - H) = (z • (1 : Module.End ℂ E) - H) * P := by
    rw [mul_sub, sub_mul, hH, mul_smul_comm, smul_mul_assoc, mul_one, one_mul]
  generalize z • (1 : Module.End ℂ E) - H = R at hl hr hR
  -- insert `G R = 1` on the left and move `P` through `R`
  calc P * G = (G * R) * (P * G) := by rw [hl, one_mul]
    _ = G * (R * P) * G := by simp only [mul_assoc]
    _ = G * (P * R) * G := by rw [hR]
    _ = G * P * (R * G) := by simp only [mul_assoc]
    _ = G * P := by rw [hr, mul_one]
```

## Each photon contributes one sign

Moving $P$ from left to right through a whole process gives

$$P\,T = (-1)^k\, T\,P .$$

For $k = 0$ the operator $T$ is the identity and both sides equal $P$. For the induction step, suppose that the equation holds for a process $L$ of $n$ steps, and put a pair $(A, G)$ in front. Then

$$P A G\,T_L = -A P G\,T_L = -A G P\,T_L = -(-1)^n A G\,T_L P = (-1)^{n+1} A G\,T_L P .$$

The interaction supplies the minus sign and the propagator supplies none.

In the proof, `induction L` separates the same two cases. The statement `step` contains the first two equalities, using `hA` for the interaction and `hG` for the propagator. The final rewriting inserts the induction hypothesis `ih'` and absorbs the extra sign into the power. This lemma uses only the commutation relations; neither $P^2 = 1$ nor the preservation of inner products is needed.

```lean
/-- Moving parity through the transition operator of a `k`-photon process with odd
interactions and even propagators gives the factor `(-1)^k`. -/
theorem parity_transition {P : Module.End ℂ E}
    (L : List (Module.End ℂ E × Module.End ℂ E)) (hL : OddSteps P L) :
    P * transition L = (-1 : ℂ) ^ L.length • (transition L * P) := by
  induction L with
  | nil => simp [transition]
  | cons q L ih =>
    obtain ⟨A, G⟩ := q
    have hq : P * A = -(A * P) ∧ P * G = G * P := hL (A, G) (by simp)
    obtain ⟨hA, hG⟩ := hq
    have ih' := ih (fun p hp => hL p (List.mem_cons_of_mem _ hp))
    change P * (A * G * transition L) = _ • (A * G * transition L * P)
    -- one photon contributes one sign
    have step : P * (A * G * transition L) = -(A * G * (P * transition L)) := by
      calc P * (A * G * transition L) = (P * A) * G * transition L := by
            simp only [mul_assoc]
        _ = -(A * (P * G) * transition L) := by
            rw [hA]; simp only [neg_mul, mul_assoc]
        _ = -(A * G * (P * transition L)) := by
            rw [hG]; simp only [mul_assoc]
    rw [step, ih', List.length_cons, pow_succ, mul_smul_comm, mul_neg_one, neg_smul,
      mul_assoc (A * G)]
```

## The selection rule

Write $c = (-1)^k$. The previous result shows that $Tv$ is itself a parity eigenstate, or zero:

$$P(Tv) = c\,T(Pv) = c\,r\,Tv .$$

Since $P$ preserves inner products, it can be applied to both sides of the amplitude:

$$\langle u, Tv\rangle = \langle Pu, P(Tv)\rangle = \langle su, cr\,Tv\rangle = \bar s\, c\, r\, \langle u, Tv\rangle .$$

A nonzero amplitude forces $u \neq 0$, so $s = \pm 1$ and $\bar s = s$. Dividing by the amplitude gives $s\,c\,r = 1$. Multiplying by $c$ and using $c^2 = 1$ then yields

$$s r = c = (-1)^k .$$

In the formal statement, `hP` says that `P` is a parity operator, `hL` that all steps have the required parities, and `hu` and `hv` that `u` and `v` are eigenstates. The hypothesis `h` says that the amplitude is nonzero, and `L.length` is the photon number $k$. The states need not be normalised, because rescaling them by nonzero factors does not affect whether the amplitude vanishes.

The proof first obtains $u \neq 0$ from `h` and derives $\bar s = s$ as `hconj`. Then `hM` is the eigenvalue equation for $Tv$, `hc` is $c^2 = 1$, and `e` is the equation obtained by inserting parity on both sides. The cancellation of the amplitude produces `h1`, and the last line carries out the multiplication by $c$.

```lean
/-- **Multiphoton parity rule.** If a `k`-photon amplitude between states of parity `s` and
`r` is nonzero, with odd interactions and even propagators, then `s r = (-1)^k`. -/
theorem multiphoton_parity_rule {P : Module.End ℂ E} (hP : IsParity P)
    {L : List (Module.End ℂ E × Module.End ℂ E)} (hL : OddSteps P L)
    {u v : E} {s r : ℂ} (hu : P u = s • u) (hv : P v = r • v)
    (h : ⟪u, transition L v⟫_ℂ ≠ 0) : s * r = (-1) ^ L.length := by
  have hu0 : u ≠ 0 := by
    intro h0
    exact h (by rw [h0, inner_zero_left])
  have hs := parity_eigenvalue hP hu hu0
  have hconj : conj s = s := by
    rcases hs with h1 | h1 <;> simp [h1]
  have hM : P (transition L v) = ((-1 : ℂ) ^ L.length * r) • transition L v := by
    have h1 := LinearMap.congr_fun (parity_transition L hL) v
    change P (transition L v) = (-1 : ℂ) ^ L.length • transition L (P v) at h1
    rw [h1, hv, map_smul, smul_smul]
  have hc : (-1 : ℂ) ^ L.length * (-1 : ℂ) ^ L.length = 1 := by
    rw [← mul_pow]; simp
  -- insert parity on both sides of the amplitude
  have e := hP.inner_map u (transition L v)
  rw [hu, hM, inner_smul_left, inner_smul_right, hconj] at e
  generalize (-1 : ℂ) ^ L.length = c at e hc ⊢
  have h1 : s * (c * r) = 1 := mul_right_cancel₀ h (by linear_combination e)
  linear_combination c * h1 - s * r * hc
```

The smallest case is $k = 0$. The amplitude is then $\langle u, v\rangle$, and the rule reads $sr = 1$: two parity eigenstates can overlap only if their parities agree, so states of opposite parity are orthogonal. For $k = 1$ and $G_1 = 1$ the amplitude is $\langle u, A_1 v\rangle$, and $sr = -1$ is the familiar requirement that an electric dipole transition change parity.

The rule gives a necessary condition only. An amplitude with the allowed parities may still vanish, for example because of angular momentum or spin, and nothing is said about its size. The operators are also defined on the whole space. This holds for matrices in a finite basis, but it is an idealisation for unbounded Hamiltonians and position operators on the full space of wavefunctions. A physical amplitude is often a sum over the orders in which the photons act. Each term is of the form treated here with the same $k$, so if the parities are wrong, every term vanishes and so does the sum.

The steps could also have been modelled with a separate sign for each interaction, $P A_i = \varepsilon_i A_i P$ with $\varepsilon_i = \pm 1$. The right-hand side of the rule would then become the product $\varepsilon_1 \cdots \varepsilon_k$. Such a version would include magnetic dipole and electric quadrupole steps, which are even under parity, but the photon number alone would no longer decide which transitions are allowed.

## Photon numbers that can connect the same two states

Suppose that two processes with $k$ and $k'$ photons both have nonzero amplitudes between the same eigenstates $u$ and $v$. The rule applies to each of them, so

$$(-1)^k = sr = (-1)^{k'} ,$$

and $k$ and $k'$ are both even or both odd. For interactions that are all odd under parity, the rule thus leaves open interference between a one-photon and a three-photon pathway in a transition between two parity eigenstates, and excludes it between a one-photon and a two-photon pathway.

The theorem expresses this as an equivalence: `L.length` is even exactly when `L'.length` is even. Its proof applies the selection rule twice to obtain the equality of the two powers, and then uses the fact that $(-1)^k = 1$ holds exactly for even $k$.

```lean
/-- If two multiphoton processes both have nonzero amplitude between the same two parity
eigenstates, their photon numbers are both even or both odd. -/
theorem photon_numbers_same_parity {P : Module.End ℂ E} (hP : IsParity P)
    {L L' : List (Module.End ℂ E × Module.End ℂ E)} (hL : OddSteps P L)
    (hL' : OddSteps P L') {u v : E} {s r : ℂ} (hu : P u = s • u) (hv : P v = r • v)
    (h : ⟪u, transition L v⟫_ℂ ≠ 0) (h' : ⟪u, transition L' v⟫_ℂ ≠ 0) :
    Even L.length ↔ Even L'.length := by
  have e : (-1 : ℂ) ^ L.length = (-1) ^ L'.length :=
    (multiphoton_parity_rule hP hL hu hv h).symm.trans
      (multiphoton_parity_rule hP hL' hu hv h')
  have hne : (-1 : ℂ) ≠ 1 := by norm_num
  exact (neg_one_pow_eq_one_iff_even hne).symm.trans
    (by rw [e]; exact neg_one_pow_eq_one_iff_even hne)
```

## A two-level system with both kinds of transition

A system with two levels shows allowed amplitudes that are actually nonzero. In the basis $e_0 = (1, 0)$, $e_1 = (0, 1)$, numbered as in Lean, take

$$P = \begin{pmatrix} 1 & 0 \\ 0 & -1 \end{pmatrix}, \qquad A = \begin{pmatrix} 0 & 1 \\ 1 & 0 \end{pmatrix}, \qquad G = \begin{pmatrix} 1 & 0 \\ 0 & 2 \end{pmatrix}.$$

The function `twoLevel a b c d` turns the four entries of a matrix, read row by row, into an operator on $\mathbb C^2$ with its usual inner product.

```lean
/-- The operator on a two-level system with matrix rows `(a, b)` and `(c, d)`. -/
def twoLevel (a b c d : ℂ) : Module.End ℂ (EuclideanSpace ℂ (Fin 2)) where
  toFun x := !₂[a * x 0 + b * x 1, c * x 0 + d * x 1]
  map_add' x y := by
    ext i
    fin_cases i <;> simp <;> ring
  map_smul' t x := by
    ext i
    fin_cases i <;> simp <;> ring
```

The level $e_0$ is even and $e_1$ is odd. The dipole $A$ swaps the levels and anticommutes with $P$, while the diagonal $G$ commutes with it. For one photon,

$$A G\, e_1 = 2 A e_1 = 2 e_0, \qquad \langle e_0, A G\, e_1\rangle = 2 ,$$

and the parities are opposite, as $k = 1$ requires. For two photons,

$$A G A G\, e_0 = A G A\, e_0 = A G\, e_1 = 2 e_0, \qquad \langle e_0, A G A G\, e_0\rangle = 2 ,$$

and the initial and final parities agree. Both basis vectors are normalised; the value 2 comes from the propagator. The example keeps $G$ in the last place too, where the usual perturbative amplitude has $G_k = 1$. With that choice the two amplitudes would be $\langle e_0, A e_1\rangle = 1$ and $\langle e_0, A G A\, e_0\rangle = 2$, which are also nonzero.

The theorem collects these facts: $P$ is a parity operator, the pair $(A, G)$ has the required parities, the two levels are eigenstates with eigenvalues $1$ and $-1$, and both amplitudes equal 2. The two-photon process repeats the same pair, so the condition stated for the one-element list covers its steps as well. The proof checks the operator identities and the eigenvalue equations component by component, and evaluates the inner products as sums over the two components.

```lean
/-- A two-level system with parity `diag(1, -1)`, a dipole that swaps the levels and the
propagator `diag(1, 2)` meets the hypotheses, and has a nonzero one-photon amplitude between
the two levels and a nonzero two-photon amplitude from the first level to itself. -/
theorem twoLevel_witness :
    IsParity (twoLevel 1 0 0 (-1)) ∧
    OddSteps (twoLevel 1 0 0 (-1)) [(twoLevel 0 1 1 0, twoLevel 1 0 0 2)] ∧
    twoLevel 1 0 0 (-1) !₂[1, 0] = (1 : ℂ) • !₂[1, 0] ∧
    twoLevel 1 0 0 (-1) !₂[0, 1] = (-1 : ℂ) • !₂[0, 1] ∧
    ⟪(!₂[1, 0] : EuclideanSpace ℂ (Fin 2)),
      transition [(twoLevel 0 1 1 0, twoLevel 1 0 0 2)] !₂[0, 1]⟫_ℂ = 2 ∧
    ⟪(!₂[1, 0] : EuclideanSpace ℂ (Fin 2)),
      transition [(twoLevel 0 1 1 0, twoLevel 1 0 0 2),
        (twoLevel 0 1 1 0, twoLevel 1 0 0 2)] !₂[1, 0]⟫_ℂ = 2 := by
  refine ⟨⟨?_, ?_⟩, ?_, ?_, ?_, ?_, ?_⟩
  · refine LinearMap.ext fun x => ?_
    ext i
    fin_cases i <;> simp [twoLevel]
  · intro x y
    simp [twoLevel, PiLp.inner_apply, Fin.sum_univ_two]
  · intro q hq
    rw [List.mem_singleton] at hq
    subst hq
    constructor <;>
    · refine LinearMap.ext fun x => ?_
      ext i
      fin_cases i <;> simp [twoLevel]
  · ext i
    fin_cases i <;> simp [twoLevel]
  · ext i
    fin_cases i <;> simp [twoLevel]
  · simp [transition, twoLevel, PiLp.inner_apply, Fin.sum_univ_two]
  · simp [transition, twoLevel, PiLp.inner_apply, Fin.sum_univ_two]

end

end MultiphotonParity
```

```lean
#print axioms MultiphotonParity.resolvent_even
-- 'MultiphotonParity.resolvent_even' depends on axioms: [propext, Classical.choice, Quot.sound]
#print axioms MultiphotonParity.multiphoton_parity_rule
-- 'MultiphotonParity.multiphoton_parity_rule' depends on axioms: [propext, Classical.choice, Quot.sound]
#print axioms MultiphotonParity.photon_numbers_same_parity
-- 'MultiphotonParity.photon_numbers_same_parity' depends on axioms: [propext, Classical.choice, Quot.sound]
```
